import Mathlib

/-!
# Dickson charge pump: capacitance, input power and one added stage

A Dickson charge pump with N stages raises a supply voltage V_DD to an output voltage V_out > V_DD. It runs in periodic steady state at fixed load current I and clock frequency f. The switches have no threshold drop, and voltages equalise fully through them. Each stage has one pump capacitor, with a parasitic capacitance from its lower plate to ground.

In the theorems, v = V_out/V_DD − 1, u = N − v > 0, and p is the ratio of parasitic to pump capacitance. The total pump capacitance, without parasitics, is I/(f·V_DD) times N²/(N − v). The input power is V_DD·I times N + 1 + p·N²/(N − v). Apart from a constant, both factors have the form a·u + b/u, with a = 1, b = v² for the capacitance and a = 1 + p, b = p·v² for the power.
-/

open Real

namespace DicksonChargePumpCapacitanceInputPower

/-- The total pump capacitance in units of I/(f·V_DD), written as (u + v)²/u, equals u + 2v + v²/u. -/
theorem total_capacitance_in_excess_stage_number (u v : ℝ) (hu : 0 < u) (hv : 0 < v) :
    (u + v) ^ 2 / u = u + 2 * v + v ^ 2 / u := by
  field_simp
  ring

/-- The input power in units of V_DD·I, written with N = u + v, equals the constant 1 + v + 2pv plus (1 + p)·u + p·v²/u. -/
theorem input_power_in_excess_stage_number (u v p : ℝ) (hu : 0 < u) (hv : 0 < v) (hp : 0 < p) :
    u + v + 1 + p * (u + v) ^ 2 / u = 1 + v + 2 * p * v + (1 + p) * u + p * v ^ 2 / u := by
  field_simp
  ring

/-- When one stage is added, so that u becomes u + 1, the function a·u + b/u changes by a − b/(u(u + 1)). -/
theorem change_on_adding_one_stage (u a b : ℝ) (hu : 0 < u) (ha : 0 < a) (hb : 0 < b) :
    a * (u + 1) + b / (u + 1) - a * u - b / u = a - b / (u * (u + 1)) := by
  field_simp
  ring

end DicksonChargePumpCapacitanceInputPower
